import Mathlib

/-!
# Force coefficient and inertia of positive ions in an electronegative plasma core

A steady, planar, quasineutral plasma core contains electrons, negative ions and singly charged positive ions. Electrons (temperature T_e) and negative ions (temperature T_i) are isothermal, and for each the electric force balances the pressure gradient. Positive ions also have temperature T_i, and gas friction acts on them with constant frequency ν.

In the first theorem, a is the local density ratio of negative ions to electrons, and q = T_e/T_i − 1. The second theorem takes this density ratio to be large, with a profile proportional to 1 − xi², and the electron density to be uniform. Here xi = x/l is the distance x from the midplane divided by the half-width l at which the parabola reaches zero, and d = c_i/(νl), with c_i the ion-sound speed. Diffusion theory then gives the drift speed, in units of c_i, as 2·d·xi/(1 − xi²).
-/

open Real

namespace ForceCoefficientAndInertiaOfPositive

/-- The pressure contribution 1 and the electric-field contribution (1 + q)(1 + a)/(1 + (1 + q)a) to the force coefficient of the positive ions add up to 2 + q/(1 + (1 + q)a). -/
theorem positive_ion_force_coefficient_eq_two_add_correction (q a : ℝ) (hq : 0 < q) (ha : 0 < a) :
    1 + (1 + q) * (1 + a) / (1 + (1 + q) * a) = 2 + q / (1 + (1 + q) * a) := by
  field_simp
  ring

/-- For the diffusion drift speed on the parabolic profile, the ratio of positive-ion inertia to friction, d times the derivative of the scaled speed with respect to xi, equals 2d²(1 + xi²)/(1 − xi²)². -/
theorem inertia_to_friction_ratio_on_parabolic_profile (d xi : ℝ) (hd : 0 < d) (hxi : 0 < xi) (hne : 1 - xi ^ 2 ≠ 0)
    (hne1 : (1 - xi ^ 2) ^ 2 ≠ 0) :
    d * deriv (fun xi ↦ 2 * d * xi / (1 - xi ^ 2)) xi = 2 * d ^ 2 * (1 + xi ^ 2) / (1 - xi ^ 2) ^ 2 := by
  have hder : HasDerivAt (fun xi ↦ 2 * d * xi / (1 - xi ^ 2)) _ xi :=
    ((hasDerivAt_id' _).const_mul (2 * d)).fun_div (((hasDerivAt_id' _).fun_pow 2).const_sub 1) hne
  rw [hder.deriv]
  ring

end ForceCoefficientAndInertiaOfPositive
